import Mathlib

/-!
# Algebraic steps for hydrogenic momentum wave functions and two overlapping K shells

Atomic units are used. A nonrelativistic electron is bound by the potential −Z/r with principal quantum number n; p is its momentum magnitude and p0 = Z/n. Its momentum wave function follows from the Laguerre generating function. In the first theorem t is the generating variable, st = p0(1+t)/(1−t) the resulting radial decay constant, and up = (p²−p0²)/(p²+p0²) the Gegenbauer argument.

The other theorems concern two identical 1s orbitals displaced by a vector 𝐝, each with momentum density |φ|². There t is their overlap integral, and u = cos(𝐩·𝐝) for momentum vector 𝐩. Their normalized sum and difference have densities |φ|²(1±u)/(1±t) and hold two electrons each. The overlap factor (1−tu)/(1−t²) is the ratio of the pair's density to 4|φ|², that of two separate K shells.
-/

open Real

namespace AlgebraicStepsForHydrogenicMomentumWave

/-- For positive p, p0 and t with t ≠ 1, st² + p² equals (p² + p0²)/(1 − t)² times 1 − 2·up·t + t², the quadratic of the Gegenbauer generating function. -/
theorem decay_sq_add_momentum_sq_eq_gegenbauer_form (p p0 t st up : ℝ) (hp : 0 < p) (hp0 : 0 < p0) (ht : 0 < t) (hne : 1 - t ≠ 0)
    (hne1 : (1 - t) ^ 2 ≠ 0) (est : st = p0 * (1 + t) / (1 - t))
    (eup : up = (p ^ 2 - p0 ^ 2) / (p ^ 2 + p0 ^ 2)) :
    st ^ 2 + p ^ 2 = (p ^ 2 + p0 ^ 2) * (1 - 2 * up * t + t ^ 2) / (1 - t) ^ 2 := by
  subst eup est
  field_simp
  ring

/-- For positive overlap t ≠ 1 and positive u, the momentum densities of the doubly occupied sum and difference orbitals, in units of |φ|², add to 4(1 − tu)/(1 − t²). -/
theorem sum_and_difference_densities_add_to_pair_density (t u : ℝ) (ht : 0 < t) (hu : 0 < u) (hne : 1 - t ≠ 0) (hne1 : 1 - t ^ 2 ≠ 0) :
    2 * (1 + u) / (1 + t) + 2 * (1 - u) / (1 - t) = 4 * (1 - t * u) / (1 - t ^ 2) := by
  field_simp
  ring

/-- For positive overlap t ≠ 1, the overlap factor at cos(𝐩·𝐝) = −1, namely (1 + t)/(1 − t²), minus one equals t/(1 − t). -/
theorem overlap_factor_excess_at_cosine_minus_one (t : ℝ) (ht : 0 < t) (hne : 1 - t ^ 2 ≠ 0) (hne1 : 1 - t ≠ 0) :
    (1 + t) / (1 - t ^ 2) - 1 = t / (1 - t) := by
  field_simp
  ring

end AlgebraicStepsForHydrogenicMomentumWave
